import Mathlib

/-!
# Position error of a fringe alignment sensor with a finite correlation window

An alignment sensor records a fringe signal I₀[1 + v·cos(kx − φ)], with constant mean I₀, constant contrast v, fringe period p (half the grating pitch) and k = 2π/p. The position φ/k is estimated from the phase of the signal's correlation with exp(ikx) over a window of length Lw centred on x = 0, without subtracting the mean. Sampling is continuous, uniform and free of noise. The window holds N = Lw/p fringes, not necessarily a whole number.

Relative to the wanted term, the mean leaks into the correlation with coefficient a = 2·sin(πN)/(πvN), and the double-frequency term with coefficient b = sin(2πN)/(2πN). For |a| + |b| ≪ 1 the position error is, to first order, δx ≈ −(p/2π)(a·sin φ + b·sin 2φ). Taking this as given, the theorems rewrite the signed amplitudes (p/2π)·a and (p/2π)·b in terms of the sensor's parameters.
-/

open Real

namespace PositionErrorOfAFringeAlignment

/-- For positive contrast, window length and fringe period, the signed amplitude (p/2π)·a of the first-order position error caused by the signal's mean equals p²·sin(π·Lw/p)/(π²·v·Lw). -/
theorem mean_leak_error_amplitude_eq (v Lw p : ℝ) (hv : 0 < v) (hLw : 0 < Lw) (hp : 0 < p) :
    p / (2 * π) * 2 * sin (π * Lw / p) / (π * v * Lw / p) = p ^ 2 * sin (π * Lw / p) / (π ^ 2 * v * Lw) := by
  field_simp

/-- For positive window length and fringe period, the signed amplitude (p/2π)·b of the first-order position error caused by the double-frequency term equals p²·sin(2π·Lw/p)/(4π²·Lw). -/
theorem double_frequency_error_amplitude_eq (Lw p : ℝ) (hLw : 0 < Lw) (hp : 0 < p) :
    p / (2 * π) * sin (2 * π * Lw / p) / (2 * π * Lw / p) = p ^ 2 * sin (2 * π * Lw / p) / (4 * π ^ 2 * Lw) := by
  field_simp
  ring

end PositionErrorOfAFringeAlignment
